import Mathlib

/-!
# Spin-current-driven easy-plane antiferromagnet: reduced equations of motion and a step towards the extinction threshold

A spin current polarised along the hard axis drives an easy-plane antiferromagnet with two uniform, equivalent sublattices. For symmetric motion, the Néel angle φ (ph) and common out-of-plane canting m obey

φ′ = −m(ω_ex − ω_e sin²φ) − αm′/(1−m²),
m′ = (1−m²)[(ω_e/2) sin 2φ + αφ′ − τ].

Primes denote time derivatives, α Gilbert damping, τ the drive, ω_e the in-plane anisotropy frequency, and ω_ex (wx) the sum of exchange and hard-axis frequencies. Define ep = √(ω_e/ω_ex), reduced time s = ep·ω_ex·t, muc = m/ep, aa = α/ep, rr = 2τ/ω_e, phs = dφ/ds, mus = d(muc)/ds.

For ep → 0 and weak damping, rotation stops at the drive where a trajectory connects neighbouring saddles. Along it, with δ = arcsin(rr), xi = 2φ+δ runs from −π to π, and the scaled speed 2·phs/√(cos δ) is expanded as q0 + b·q₁ + …, with b = aa/√(cos δ).
-/

open Real

namespace SpinCurrentDrivenEasyPlaneAntiferromagnet

/-- The expression φ′ + m(ω_ex − ω_e sin²φ) + αm′/(1 − m²), written in the reduced variables and divided by the frequency ep·wx, equals phs + muc(1 − ep² sin²φ) + ep²·aa·mus/(1 − ep²·muc²). This holds for positive wx, ep and aa, and m² ≠ 1. -/
theorem angle_equation_in_reduced_variables (ph muc mus phs wx ep aa : ℝ) (hwx : 0 < wx) (hep : 0 < ep) (haa : 0 < aa)
    (hne : 1 - ep ^ 2 * muc ^ 2 ≠ 0) :
    (ep * wx * phs + ep * muc * (wx - ep ^ 2 * wx * (sin ph) ^ 2) + ep * aa * ep ^ 2 * wx * mus / (1 - ep ^ 2 * muc ^ 2)) / (ep * wx) = phs + muc * (1 - ep ^ 2 * (sin ph) ^ 2) + ep ^ 2 * aa * mus / (1 - ep ^ 2 * muc ^ 2) := by
  field_simp

/-- The expression m′ − (1 − m²)[(ω_e/2) sin 2φ + αφ′ − τ], written in the reduced variables and divided by ω_e = ep²·wx, equals mus − (1 − ep²·muc²)[(sin 2φ)/2 + aa·phs − rr/2]. This holds for positive wx, ep, aa and rr. -/
theorem canting_equation_in_reduced_variables (ph muc mus phs wx ep aa rr : ℝ) (hwx : 0 < wx) (hep : 0 < ep) (haa : 0 < aa)
    (hrr : 0 < rr) :
    (ep ^ 2 * wx * mus - (1 - ep ^ 2 * muc ^ 2) * (ep ^ 2 * wx / 2 * sin (2 * ph) + ep * aa * ep * wx * phs - ep ^ 2 * wx * rr / 2)) / (ep ^ 2 * wx) = mus - (1 - ep ^ 2 * muc ^ 2) * (sin (2 * ph) / 2 + aa * phs - rr / 2) := by
  field_simp

/-- With the zeroth-order speed q0 = 2 cos(xi/2), the function (4/π)(xi + sin xi) − 4 sin(xi/2), which is the numerator of the first-order correction q₁, has the derivative (4/π)(1 + cos xi) − q0 with respect to xi. -/
theorem derivative_of_first_order_speed_numerator (xi q0 : ℝ) (eq0 : q0 = 2 * cos (xi / 2)) :
    deriv (fun xi ↦ 4 / π * (xi + sin xi) - 4 * sin (xi / 2)) xi = 4 / π * (1 + cos xi) - q0 := by
  subst eq0
  have hder : HasDerivAt (fun xi ↦ 4 / π * (xi + sin xi) - 4 * sin (xi / 2)) _ xi :=
    (((hasDerivAt_id' _).fun_add (hasDerivAt_id' _).sin).const_mul (4 / π)).fun_sub (((hasDerivAt_id' _).div_const 2).sin.const_mul 4)
  rw [hder.deriv]
  ring

end SpinCurrentDrivenEasyPlaneAntiferromagnet
